import Mathlib

/-!
# Solute site blocking in grain-boundary electromigration

Host atoms in a grain boundary (Al, with Cu as solute) drift by uncorrelated jumps into vacancies. Non-interacting solute atoms, in equilibrium with the grains, block the fraction θ = K/(1+K) of boundary sites, where K = xs·exp(b·Hs)/(1−xs). Here b = 1/kT, xs is the solute fraction in the grains, and Hs is the solute's binding energy to a boundary site, positive for segregation. Qs is the solute-free activation energy (vacancy formation plus migration), aa the jump distance, Fs the electromigration force on a host atom, and ww its force-free jump frequency to one given neighbouring site. The force shifts the forward and backward barriers by ∓Fs·aa/2. The model gives the host diffusion coefficient D = A·exp(−b·Qs)/(1+K), with constant prefactor A, and the mobility M = b·D. Derivatives in b hold xs, Hs and Qs fixed.
-/

open Real

namespace SoluteSiteBlockingInGrainBoundary

/-- The drift velocity aa·ww·(exp(b·Fs·aa/2) − exp(−b·Fs·aa/2)) has the derivative b·aa²·ww with respect to the force Fs at Fs = 0. This slope is the weak-force mobility of a host atom. -/
theorem drift_velocity_slope_at_zero_force (b aa ww : ℝ) (hb : 0 < b) (haa : 0 < aa) (hww : 0 < ww) :
    deriv (fun Fs ↦ aa * ww * (exp (b * Fs * aa / 2) - exp ((-b) * Fs * aa / 2))) 0 = b * aa ^ 2 * ww := by
  have hder : HasDerivAt (fun Fs ↦ aa * ww * (exp (b * Fs * aa / 2) - exp ((-b) * Fs * aa / 2))) _ 0 :=
    (((((hasDerivAt_id' _).const_mul b).mul_const aa).div_const 2).exp.fun_sub ((((hasDerivAt_id' _).const_mul (-b)).mul_const aa).div_const 2).exp).const_mul (aa * ww)
  rw [hder.deriv]
  simp
  ring

/-- At fixed solute fraction in the grains, the apparent activation energy −d ln(D/A)/db equals Qs + θ·Hs, where θ = xs·exp(b·Hs)/(1 − xs + xs·exp(b·Hs)) is the solute occupancy of the boundary sites. -/
theorem apparent_activation_energy_of_diffusion (b Qs Hs xs : ℝ) (hb : 0 < b) (hQs : 0 < Qs) (hHs : 0 < Hs) (hxs : 0 < xs)
    (hne : 1 + xs * exp (b * Hs) / (1 - xs) ≠ 0) (hne1 : 1 - xs ≠ 0)
    (hne2 : 1 - xs + xs * exp (b * Hs) ≠ 0) :
    -deriv (fun b ↦ log (exp ((-b) * Qs) / (1 + xs * exp (b * Hs) / (1 - xs)))) b = Qs + Hs * xs * exp (b * Hs) / (1 - xs + xs * exp (b * Hs)) := by
  have hder : HasDerivAt (fun b ↦ log (exp ((-b) * Qs) / (1 + xs * exp (b * Hs) / (1 - xs)))) _ b :=
    (((hasDerivAt_id' _).fun_neg.mul_const Qs).exp.fun_div (((((hasDerivAt_id' _).mul_const Hs).exp.const_mul xs).div_const (1 - xs)).const_add 1) hne).log (by positivity)
  rw [hder.deriv]
  field_simp
  ring

/-- At fixed solute fraction in the grains, the apparent activation energy of the mobility, −d ln(M/A)/db, equals Qs + θ·Hs − 1/b, where 1/b = kT. -/
theorem apparent_activation_energy_of_mobility (b Qs Hs xs : ℝ) (hb : 0 < b) (hQs : 0 < Qs) (hHs : 0 < Hs) (hxs : 0 < xs)
    (hne : 1 + xs * exp (b * Hs) / (1 - xs) ≠ 0) (hne1 : 1 - xs ≠ 0)
    (hne2 : 1 - xs + xs * exp (b * Hs) ≠ 0) :
    -deriv (fun b ↦ log (b * exp ((-b) * Qs) / (1 + xs * exp (b * Hs) / (1 - xs)))) b = Qs + Hs * xs * exp (b * Hs) / (1 - xs + xs * exp (b * Hs)) - 1 / b := by
  have hder : HasDerivAt (fun b ↦ log (b * exp ((-b) * Qs) / (1 + xs * exp (b * Hs) / (1 - xs)))) _ b :=
    (((hasDerivAt_id' _).fun_mul ((hasDerivAt_id' _).fun_neg.mul_const Qs).exp).fun_div (((((hasDerivAt_id' _).mul_const Hs).exp.const_mul xs).div_const (1 - xs)).const_add 1) hne).log (by positivity)
  rw [hder.deriv]
  field_simp
  ring

end SoluteSiteBlockingInGrainBoundary
